import Mathlib

/-!
# Rumer spin functions: uncrossing bonds and the doublets of pentadienyl

Spin functions are built from bonds (ij) = α(i)β(j)−β(i)α(j). The real variables a1…a4 and b1…b4 stand for α(i) and β(i). Replacing α(i) by 1 and β(i) by xᵢ (x1…x5) gives polynomials, with (ij) = xⱼ−xᵢ. For four electrons i, j, k, l, put u=(ij), v=(jk), w=(kl).

Pentadienyl is modelled as five singly occupied orthonormal orbitals in a chain, with H = JΣ(sᵢ·sᵢ₊₁−1/4), J>0. The polynomials poly1…poly5 represent its non-crossing (Rumer) doublet functions Φ₁=(12)(34)α(5), Φ₂=(12)α(3)(45), Φ₃=α(1)(23)(45), Φ₄=(14)(23)α(5), Φ₅=α(1)(25)(34). The coefficients pp and qq define the reflection-even combination Ψ = Φ₁+Φ₃−pp·Φ₂−qq·(Φ₄+Φ₅). For an eigenstate Ψ of energy E, y = −2E/J, and the conditions pp = 2/(y−4), qq = 1/(y−2), y = 4+pp+3·qq are taken as given.
-/

open Real

namespace RumerSpinFunctionsUncrossingBondsAnd

/-- The three ways of pairing four electrons into bonds satisfy (12)(34) + (14)(23) = −(13)(42). -/
theorem four_electron_bond_relation (a1 a2 a3 a4 b1 b2 b3 b4 : ℝ) :
    (a1 * b2 - b1 * a2) * (a3 * b4 - b3 * a4) + (a1 * b4 - b1 * a4) * (a2 * b3 - b2 * a3) = (-(a1 * b3 - b1 * a3)) * (a4 * b2 - b4 * a2) := by
  ring

/-- In polynomial form, where (ik) = u + v, (jl) = v + w and (il) = u + v + w, the bonds satisfy (ij)(kl) + (il)(jk) = (ik)(jl). -/
theorem uncrossing_two_bonds_polynomial_form (u v w : ℝ) :
    u * w + (u + v + w) * v = (u + v) * (v + w) := by
  ring

/-- A bond and an unpaired α spin on three electrons satisfy (13)α(2) = (12)α(3) + α(1)(23). -/
theorem uncrossing_bond_and_unpaired_spin (a1 a2 a3 b1 b2 b3 : ℝ) :
    (a1 * b3 - b1 * a3) * a2 = (a1 * b2 - b1 * a2) * a3 + a1 * (a2 * b3 - b2 * a3) := by
  ring

/-- In polynomial form, the crossed doublet function (14)(25)α(3) equals Φ₂ + (15)(24)α(3). -/
theorem crossed_doublet_with_bonds_uncrossed (x1 x2 x4 x5 poly2 : ℝ) (epoly2 : poly2 = (x2 - x1) * (x5 - x4)) :
    (x4 - x1) * (x5 - x2) = poly2 + (x5 - x1) * (x4 - x2) := by
  subst epoly2
  ring

/-- In polynomial form, (14)(25)α(3) equals Φ₂ + (15)(23)α(4) + (15)α(2)(34). -/
theorem crossed_doublet_three_term_expansion (x1 x2 x3 x4 x5 poly2 : ℝ) (epoly2 : poly2 = (x2 - x1) * (x5 - x4)) :
    (x4 - x1) * (x5 - x2) = poly2 + (x5 - x1) * (x3 - x2) + (x5 - x1) * (x4 - x3) := by
  subst epoly2
  ring

/-- In polynomial form, (14)(25)α(3) equals the sum Φ₁ + Φ₂ + Φ₃ + Φ₄ + Φ₅ of the five Rumer doublet functions. -/
theorem crossed_doublet_eq_sum_of_rumer_functions (x1 x2 x3 x4 x5 poly1 poly2 poly3 poly4 poly5 : ℝ)
    (epoly1 : poly1 = (x2 - x1) * (x4 - x3)) (epoly2 : poly2 = (x2 - x1) * (x5 - x4))
    (epoly3 : poly3 = (x3 - x2) * (x5 - x4)) (epoly4 : poly4 = (x4 - x1) * (x3 - x2))
    (epoly5 : poly5 = (x5 - x2) * (x4 - x3)) :
    (x4 - x1) * (x5 - x2) = poly1 + poly2 + poly3 + poly4 + poly5 := by
  subst epoly5 epoly4 epoly3 epoly2 epoly1
  ring

/-- The polynomial of the even combination Ψ is expanded in the monomials xᵢxⱼ, the spin products with β on sites i and j and α elsewhere, with coefficients expressed through pp and qq. -/
theorem even_doublet_expansion_in_spin_products (x1 x2 x3 x4 x5 pp qq poly1 poly2 poly3 poly4 poly5 : ℝ)
    (epoly1 : poly1 = (x2 - x1) * (x4 - x3)) (epoly2 : poly2 = (x2 - x1) * (x5 - x4))
    (epoly3 : poly3 = (x3 - x2) * (x5 - x4)) (epoly4 : poly4 = (x4 - x1) * (x3 - x2))
    (epoly5 : poly5 = (x5 - x2) * (x4 - x3)) :
    poly1 + poly3 - pp * poly2 - qq * (poly4 + poly5) = (2 + pp + 2 * qq) * x2 * x4 + pp * x1 * x5 - qq * (x1 * x2 + x4 * x5) - (1 + pp) * (x1 * x4 + x2 * x5) + (1 + qq) * (x1 * x3 + x3 * x5 - x2 * x3 - x3 * x4) := by
  subst epoly5 epoly4 epoly3 epoly2 epoly1
  ring

/-- The expression (y − 4)²(y − 2) − 2(y − 2) − 3(y − 4), which comes from clearing denominators in the even-doublet condition y − 4 − 2/(y − 4) − 3/(y − 2) = 0, equals y³ − 10y² + 27y − 16. -/
theorem even_doublet_condition_expands_to_cubic (y : ℝ) :
    (y - 4) ^ 2 * (y - 2) - 2 * (y - 2) - 3 * (y - 4) = y ^ 3 - 10 * y ^ 2 + 27 * y - 16 := by
  ring

end RumerSpinFunctionsUncrossingBondsAnd
